import Mathlib

/-!
# Knee walkout and RF output power of a GaN transistor

A model GaN HEMT in class A operation drives a resistive load. At full gate drive its current rises linearly with drain voltage up to the knee, then stays at a plateau. Vs is the drain bias and Rs the on-resistance. Is is the amplitude of the sinusoidal current, with the quiescent current equal to Is. When the load uses all of the available voltage swing, the mean output power is Is·(Vs − 2·Rs·Is)/2.

Trapped charge then lowers the plateau current by the fraction dl and raises the on-resistance by the fraction rr. Vks is the knee voltage before this change, and (1 − dl)·(1 + rr)·Vks the one after it. The powers before and after are compared with the load and quiescent current optimised in each case and both knee voltages below Vs/2.
-/

open Real

namespace KneeWalkoutAndRfOutputPower

/-- The derivative of the output power Is·(Vs − 2·Rs·Is)/2 with respect to the current amplitude Is is (Vs − 4·Rs·Is)/2. -/
theorem deriv_output_power_wrt_current_amplitude (Is Rs Vs : ℝ) (hIs : 0 < Is) (hRs : 0 < Rs) (hVs : 0 < Vs) :
    deriv (fun Is ↦ Is * (Vs - 2 * Rs * Is) / 2) Is = (Vs - 4 * Rs * Is) / 2 := by
  have hder : HasDerivAt (fun Is ↦ Is * (Vs - 2 * Rs * Is) / 2) _ Is :=
    ((hasDerivAt_id' _).fun_mul (((hasDerivAt_id' _).const_mul (2 * Rs)).const_sub Vs)).div_const 2
  rw [hder.deriv]
  ring

/-- The ratio of the output power after the change to that before it is the product of a current factor and a knee factor. The current factor is 1 − dl, and the knee factor is one minus the shift in knee voltage divided by Vs − Vks. -/
theorem power_ratio_eq_current_factor_mul_knee_factor (Vs Vks dl rr : ℝ) (hVs : 0 < Vs) (hVks : 0 < Vks) (hdl : 0 < dl) (hrr : 0 < rr)
    (hne : Vs - Vks ≠ 0) :
    (1 - dl) * (Vs - (1 - dl) * (1 + rr) * Vks) / (Vs - Vks) = (1 - dl) * (1 - ((1 - dl) * (1 + rr) - 1) * Vks / (Vs - Vks)) := by
  field_simp
  ring

end KneeWalkoutAndRfOutputPower
